import Mathlib

/-!
# Series law and stress ripple for electromigration in a near-bamboo line

A current drives atoms along a line of alternating cluster segments (length ac, diffusivity dc) and bamboo segments (length ab, diffusivity db), with period per. Here fs is the drift force per atom, om the atomic volume, th the thermal energy kT, bm the modulus linking fractional atom loss to stress, and t time.

The ripple s is the tensile stress at the cluster's upstream end minus that at its downstream end. A two-site model takes stress as linear along each segment, giving drift velocities v_c = (dc/th)·(fs − om·s/ac) and v_b = (db/th)·(fs + om·s/ab). Atom conservation in two half-period cells gives ds/dt = (4·bm/per)·(v_c − v_b).

The steady ripple is sst, the relaxation time taus, the ripple at time t soft, and the effective diffusivity des. In the last theorem, x is dc/db, y the cluster's length fraction, and q the period.
-/

open Real

namespace SeriesLawAndStressRippleFor

/-- The ripple s(t) = sst·(1 − exp(−t/taus)), with sst = (fs/om)·(dc − db)/(dc/ac + db/ab) and taus = per·th/(4·bm·om·(dc/ac + db/ab)), satisfies the two-site rate equation ds/dt = (4·bm/per)·(v_c − v_b) for t > 0. -/
theorem exponential_ripple_solves_two_site_rate_equation (t dc db ac ab fs om th bm sst per taus soft : ℝ) (ht : 0 < t) (hdc : 0 < dc)
    (hdb : 0 < db) (hac : 0 < ac) (hab : 0 < ab) (hfs : 0 < fs) (hom : 0 < om) (hth : 0 < th)
    (hbm : 0 < bm) (esst : sst = fs / om * (dc - db) / (dc / ac + db / ab))
    (eper : per = ac + ab) (etaus : taus = per * th / (4 * bm * om * (dc / ac + db / ab)))
    (esoft : soft = sst * (1 - exp ((-t) / taus))) :
    deriv (fun t ↦ fs / om * (dc - db) / (dc / ac + db / ab) * (1 - exp ((-t) / ((ac + ab) * th / (4 * bm * om * (dc / ac + db / ab)))))) t = 4 * bm / (ac + ab) * (dc / th * (fs - om * soft / ac) - db / th * (fs + om * soft / ab)) := by
  subst esoft etaus eper esst
  have hder : HasDerivAt (fun t ↦ fs / om * (dc - db) / (dc / ac + db / ab) * (1 - exp ((-t) / ((ac + ab) * th / (4 * bm * om * (dc / ac + db / ab)))))) _ t :=
    (((hasDerivAt_id' _).fun_neg.div_const ((ac + ab) * th / (4 * bm * om * (dc / ac + db / ab)))).exp.const_sub 1).const_mul (fs / om * (dc - db) / (dc / ac + db / ab))
  rw [hder.deriv]
  field_simp
  ring

/-- At the ripple sst = (fs/om)·(dc − db)/(dc/ac + db/ab), the drift velocity in the cluster equals that in the bamboo segment. -/
theorem drift_velocities_equal_at_steady_ripple (dc db ac ab fs om th sst : ℝ) (hdc : 0 < dc) (hdb : 0 < db) (hac : 0 < ac)
    (hab : 0 < ab) (hfs : 0 < fs) (hom : 0 < om) (hth : 0 < th)
    (esst : sst = fs / om * (dc - db) / (dc / ac + db / ab)) :
    dc / th * (fs - om * sst / ac) = db / th * (fs + om * sst / ab) := by
  subst esst
  field_simp
  ring

/-- At zero ripple, the length-averaged drift velocity equals fs/th times the length-weighted arithmetic mean of the two diffusivities. -/
theorem mean_drift_at_zero_ripple_uses_weighted_mean_diffusivity (dc db ac ab fs om th per : ℝ) (hdc : 0 < dc) (hdb : 0 < db) (hac : 0 < ac)
    (hab : 0 < ab) (hfs : 0 < fs) (hom : 0 < om) (hth : 0 < th) (eper : per = ac + ab) :
    ac / (ac + ab) * (dc / th * (fs - om * 0 / ac)) + ab / (ac + ab) * (db / th * (fs + om * 0 / ab)) = (ac / per * dc + ab / per * db) * fs / th := by
  subst eper
  ring

/-- At the steady ripple, the drift velocity in the cluster equals des·fs/th, where the effective diffusivity is given by the series law 1/des = (ac/per)/dc + (ab/per)/db. -/
theorem steady_cluster_drift_obeys_series_law (dc db ac ab fs om th per des sst : ℝ) (hdc : 0 < dc) (hdb : 0 < db) (hac : 0 < ac)
    (hab : 0 < ab) (hfs : 0 < fs) (hom : 0 < om) (hth : 0 < th) (eper : per = ac + ab)
    (edes : des = 1 / (ac / per / dc + ab / per / db))
    (esst : sst = fs / om * (dc - db) / (dc / ac + db / ab)) :
    dc / th * (fs - om * sst / ac) = des * fs / th := by
  subst esst edes eper
  field_simp
  ring

/-- With cluster diffusivity x·db, cluster length y·q and bamboo length (1 − y)·q, the expression for the steady ripple equals (fs·q/om)·(x − 1)/(x/y + 1/(1 − y)), provided the denominators are nonzero. -/
theorem steady_ripple_in_terms_of_ratio_and_cluster_fraction (x db fs om q y : ℝ) (hx : 0 < x) (hdb : 0 < db) (hfs : 0 < fs) (hom : 0 < om)
    (hq : 0 < q) (hy : 0 < y) (hne : x * db / (y * q) + db / ((1 - y) * q) ≠ 0)
    (hne1 : (1 - y) * q ≠ 0) (hne2 : x / y + 1 / (1 - y) ≠ 0) (hne3 : 1 - y ≠ 0) :
    fs / om * (x * db - db) / (x * db / (y * q) + db / ((1 - y) * q)) = fs * q / om * (x - 1) / (x / y + 1 / (1 - y)) := by
  field_simp

end SeriesLawAndStressRippleFor
